import Mathlib

/-!
# Statistical error of a code-density calibration with equal bins

A time-to-digital converter divides a time window into Ms equal bins. A code-density calibration fills a histogram with a fixed number Ns of hits, whose arrival times are independent and uniformly distributed over the window. The fraction of hits in each bin gives an estimate of its differential nonlinearity (DNL), the relative deviation of its width from the mean bin width. The integral nonlinearity (INL) at a bin edge is the deviation of the edge from its ideal position, in units of the mean bin width, and its estimate is the sum of the DNL estimates of all bins before that edge. The symbols ks and ls are the numbers of two bin edges, counted from the start of the window, with ks < ls in the calibration.
-/

open Real

namespace StatisticalErrorOfACodeDensity

/-- Adding ks DNL variances (Ms − 1)/Ns and ks(ks − 1) covariances −1/Ns gives ks(Ms − ks)/Ns, the variance of the INL estimate at edge ks. -/
theorem inl_variance_from_dnl_variances_and_covariances (Ns Ms ks : ℝ) (hNs : 0 < Ns) (hMs : 0 < Ms) (hks : 0 < ks) :
    ks * (Ms - 1) / Ns - ks * (ks - 1) / Ns = ks * (Ms - ks) / Ns := by
  ring

/-- The variances of the INL estimates at edges ks and ls minus twice their covariance, all multiplied by Ns, equal r(Ms − r), where r = ls − ks is the number of bins between the edges. -/
theorem inl_difference_variance_numerator_eq_separation_form (Ms ks ls : ℝ) (hMs : 0 < Ms) (hks : 0 < ks) (hls : 0 < ls) :
    ks * (Ms - ks) + ls * (Ms - ls) - 2 * ks * (Ms - ls) = (ls - ks) * (Ms - (ls - ks)) := by
  ring

end StatisticalErrorOfACodeDensity
